import Mathlib

/-!
# Accelerator coverage on a shrinking cylindrical or spherical growth front

Metal grows inward into an electrolyte-filled cylinder or sphere that keeps its shape. An adsorbed accelerator covers the front uniformly, is neither buried nor replenished, and is lost only through first-order deactivation by a leveller. Loss of area concentrates it.

For constant speed, t is time, Vs the inward speed and Rs the initial radius, so the radius is Rs − Vs·t until the front closes.

For coverage-dependent speed, th is the fraction of surface sites holding active accelerator, Rr the current radius and Ls the deactivation rate constant. The inward speed is Vth = v0s + v1s·th, with v0s the speed without accelerator and v1s the speed increase per unit coverage. The total curvature is m/Rr (m = 1 for a cylinder, 2 for a sphere). The relative growth rate of coverage is q = m·Vth/Rr − Ls. The evolution is taken as d(th)/dt = q·th and d(Rr)/dt = −Vth.
-/

open Real

namespace AcceleratorCoverageOnAShrinkingCylindrical

/-- For a cylindrical front moving inward at constant speed Vs, minus the time derivative of the logarithm of the circumference equals Vs/(Rs − Vs·t), the speed divided by the current radius. -/
theorem cylinder_circumference_relative_shrink_rate (t Vs Rs : ℝ) (ht : 0 < t) (hVs : 0 < Vs) (hRs : 0 < Rs) (hne : Rs - Vs * t ≠ 0) :
    -deriv (fun t ↦ log (2 * π * (Rs - Vs * t))) t = Vs / (Rs - Vs * t) := by
  have hder : HasDerivAt (fun t ↦ log (2 * π * (Rs - Vs * t))) _ t :=
    ((((hasDerivAt_id' _).const_mul Vs).const_sub Rs).const_mul (2 * π)).log (by positivity)
  rw [hder.deriv]
  field_simp

/-- For a spherical front moving inward at constant speed Vs, minus the time derivative of the logarithm of the area equals 2·Vs/(Rs − Vs·t), twice the speed divided by the current radius. -/
theorem sphere_area_relative_shrink_rate (t Vs Rs : ℝ) (ht : 0 < t) (hVs : 0 < Vs) (hRs : 0 < Rs) (hne : Rs - Vs * t ≠ 0) :
    -deriv (fun t ↦ log (4 * π * (Rs - Vs * t) ^ 2)) t = 2 * Vs / (Rs - Vs * t) := by
  have hder : HasDerivAt (fun t ↦ log (4 * π * (Rs - Vs * t) ^ 2)) _ t :=
    (((((hasDerivAt_id' _).const_mul Vs).const_sub Rs).fun_pow 2).const_mul (4 * π)).log (by positivity)
  rw [hder.deriv]
  field_simp
  ring

/-- With the linear speed law, the chain-rule expression for the time derivative of the relative coverage growth rate, (∂q/∂th)·q·th − (∂q/∂Rr)·Vth, equals m·v1s·th·q/Rr + m·Vth²/Rr². -/
theorem chain_rule_derivative_of_relative_coverage_growth_rate (Ls th Rr v0s v1s m Vth q : ℝ) (hLs : 0 < Ls) (hth : 0 < th) (hRr : 0 < Rr)
    (hv0s : 0 < v0s) (hv1s : 0 < v1s) (hm : 0 < m) (eVth : Vth = v0s + v1s * th)
    (eq : q = m * Vth / Rr - Ls) :
    deriv (fun th ↦ m * (v0s + v1s * th) / Rr - Ls) th * q * th - deriv (fun Rr ↦ m * (v0s + v1s * th) / Rr - Ls) Rr * Vth = m * v1s * th * q / Rr + m * Vth ^ 2 / Rr ^ 2 := by
  subst eq eVth
  have hder1 : HasDerivAt (fun th ↦ m * (v0s + v1s * th) / Rr - Ls) _ th :=
    (((((hasDerivAt_id' _).const_mul v1s).const_add v0s).const_mul m).div_const Rr).sub_const Ls
  have hder2 : HasDerivAt (fun Rr ↦ m * (v0s + v1s * th) / Rr - Ls) _ Rr :=
    ((hasDerivAt_const _ (m * (v0s + v1s * th))).fun_div (hasDerivAt_id' _) (by positivity)).sub_const Ls
  rw [hder1.deriv, hder2.deriv]
  ring

end AcceleratorCoverageOnAShrinkingCylindrical
